import Mathlib

/-!
# Moiré gain of a reversed grating pair under wafer expansion

An alignment mark has two parts, each a template grating over a wafer grating. In part A the template has period a and the wafer period b; in part B the periods are swapped. The intensity is modelled as a product of a template factor and a wafer factor, and the moiré fringes are its difference-frequency component. The wafer periods grow by the factor 1 + w, while the template periods stay fixed.

When the template shifts, gA is the fringe displacement in part A per unit template shift, and gB is minus the corresponding displacement in part B. Their sum gw is the gain, the relative fringe displacement per unit template shift. The symbol gr stands for the gain as a single fraction, and ratio for gr divided by its leading form at large w, −(b² − a²)/(a b w).
-/

open Real

namespace MoirGainOfAReversedGrating

/-- The template shift after which the fringe reading repeats, a b/(a + b), is the reciprocal of the sum of the two spatial frequencies 1/a and 1/b. -/
theorem repeat_distance_mul_sum_of_spatial_frequencies (a b : ℝ) (ha : 0 < a) (hb : 0 < b) :
    a * b / (a + b) * (1 / a + 1 / b) = 1 := by
  field_simp
  ring

/-- For a positive wafer expansion w, the contributions of the two parts add up to the gain (b² − a²)(1 + w)/((b − a)²(1 + w) − a b w²). -/
theorem gain_of_expanded_wafer_as_single_fraction (a b w gr gA gB gw : ℝ) (ha : 0 < a) (hb : 0 < b) (hw : 0 < w)
    (hne : (b - a) ^ 2 * (1 + w) - a * b * w ^ 2 ≠ 0) (hne1 : (1 + w) * b - a ≠ 0)
    (hne2 : b - (1 + w) * a ≠ 0)
    (egr : gr = (b ^ 2 - a ^ 2) * (1 + w) / ((b - a) ^ 2 * (1 + w) - a * b * w ^ 2))
    (egA : gA = (1 + w) * b / ((1 + w) * b - a)) (egB : gB = (1 + w) * a / (b - (1 + w) * a))
    (egw : gw = gA + gB) :
    gw = gr := by
  subst egw egB egA egr
  grind

/-- The gain divided by its leading form at large wafer expansion equals −a b w (1 + w)/((b − a)²(1 + w) − a b w²). -/
theorem gain_relative_to_large_expansion_form (a b w gr ratio : ℝ) (ha : 0 < a) (hb : 0 < b) (hw : 0 < w)
    (hne : (b - a) ^ 2 * (1 + w) - a * b * w ^ 2 ≠ 0) (hne1 : b ^ 2 - a ^ 2 ≠ 0)
    (egr : gr = (b ^ 2 - a ^ 2) * (1 + w) / ((b - a) ^ 2 * (1 + w) - a * b * w ^ 2))
    (eratio : ratio = (-a) * b * w * (1 + w) / ((b - a) ^ 2 * (1 + w) - a * b * w ^ 2)) :
    ratio = (-w) * a * b * gr / (b ^ 2 - a ^ 2) := by
  subst eratio egr
  field_simp

end MoirGainOfAReversedGrating
